import Mathlib

/-!
# Algebraic steps in the Overhauser instability of the electron gas

Consider the Hartree–Fock electron gas in atomic units, with Fermi wave number kk, density kk³/(3π²), interaction e^(−κr)/r and mq = κ/kk. A trial state mixes spin-up and spin-down plane waves whose wave vectors differ by Q, with |Q| = 2·kk. In units of kk, the pairs' mean wave vectors fill two cylinders along Q, with radius x = e^(−LL) and axial distances from the origin between x² and x; z and y are two such distances. Up to a common positive factor, the second-order energy cost is at most C·LL+3·LL²/2, where C = π·kk+1+ln 3, and for κ = 0 the exchange gain is at least LL³/3−LL²/2. Gain bound minus cost bound is P = LL³/3−2·LL²−C·LL. The parameter ss is √(9+3C), so C = (ss²−9)/3. On the cylinders, B = C+2·LL bounds the factor C+ln(1/z) in the excitation-energy bound.
-/

open Real

namespace AlgebraicStepsInTheOverhauserInstability

/-- The axial-plus-screening terms in the exchange denominator, (z − y)² + mq² for points in the same cylinder and (z + y)² + mq² for points in opposite cylinders, have the product (z² − y²)² + 2·mq²·(z² + y²) + mq⁴. -/
theorem product_of_screened_axial_separations (y z mq : ℝ) (hy : 0 < y) (hz : 0 < z) (hmq : 0 < mq) :
    ((z - y) ^ 2 + mq ^ 2) * ((z + y) ^ 2 + mq ^ 2) = (z ^ 2 - y ^ 2) ^ 2 + 2 * mq ^ 2 * (z ^ 2 + y ^ 2) + mq ^ 4 := by
  ring

/-- With C = (ss² − 9)/3, the difference P = LL³/3 − 2·LL² − C·LL between the gain and cost bounds factors as (LL/3)·[(LL − 3)² − ss²]. -/
theorem gain_minus_cost_bound_factorization (LL ss : ℝ) (hLL : 0 < LL) (hss : 0 < ss) :
    LL ^ 3 / 3 - 2 * LL ^ 2 - (ss ^ 2 - 9) / 3 * LL = LL / 3 * ((LL - 3) ^ 2 - ss ^ 2) := by
  ring

/-- For the choice LL = ss + 10/3, the factored form of P equals 2·ss²/9 + 7·ss/9 + 10/81. -/
theorem gain_minus_cost_bound_at_chosen_radius (ss : ℝ) (hss : 0 < ss) :
    (ss + 10 / 3) / 3 * ((ss + 10 / 3 - 3) ^ 2 - ss ^ 2) = 2 * ss ^ 2 / 9 + 7 * ss / 9 + 10 / 81 := by
  ring

/-- For C = (ss² − 9)/3 and LL = ss + 10/3, the constant B = C + 2·LL equals ss²/3 + 2·ss + 11/3. -/
theorem excitation_factor_bound_at_chosen_radius (ss : ℝ) (hss : 0 < ss) :
    (ss ^ 2 - 9) / 3 + 2 * (ss + 10 / 3) = ss ^ 2 / 3 + 2 * ss + 11 / 3 := by
  ring

/-- The upper estimate of the trial state's energy gain per electron, formed as the product of ½, the measure factor kk⁶/(2π)⁶, the interaction factor 4π/kk², the volume bound 2π·x³ and the Coulomb-integral bound 12π·x, divided by the density kk³/(3π²), equals 9·kk·x⁴/(4π). -/
theorem upper_estimate_of_gain_per_electron_simplified (x kk : ℝ) (hx : 0 < x) (hkk : 0 < kk) :
    1 / 2 * kk ^ 6 / (2 * π) ^ 6 * 4 * π / kk ^ 2 * 2 * π * x ^ 3 * 12 * π * x / (kk ^ 3 / (3 * π ^ 2)) = 9 * kk * x ^ 4 / (4 * π) := by
  field_simp
  ring

end AlgebraicStepsInTheOverhauserInstability
